import Mathlib

/-!
# Field enhancement in a cylindrical gate-all-around cell

A cylindrical channel of radius a is surrounded by a dielectric and then a gate. The channel and gate surfaces are equipotentials, the dielectric is free of charge, and the field is radial and depends only on the distance r from the axis. The gate is at potential v > 0 relative to the channel.

A single dielectric has thickness d and constant permittivity. Its potential relative to the channel is v·log(r/a)/log(1 + d/a), and the derivative with respect to r is the field magnitude. A planar cell of the same thickness and voltage has the field v/d.

In a two-layer stack, the inner layer has thickness p and the outer layer thickness q, with no charge at their interface. k is the inner permittivity divided by the outer one. L1 and L2 are the logarithms of the outer-to-inner radius ratio of the inner and outer layer.
-/

open Real

namespace FieldEnhancementInACylindricalGate

/-- The field at the channel surface of a single cylindrical dielectric, divided by the planar field at equal thickness and voltage, is (d/a)/log(1 + d/a). -/
theorem channel_field_div_planar_field (a d v : ℝ) (ha : 0 < a) (hd : 0 < d) (hv : 0 < v) (hne : log (1 + d / a) ≠ 0) :
    deriv (fun r ↦ v * log (r / a) / log (1 + d / a)) a / (v / d) = d / a / log (1 + d / a) := by
  have hder : HasDerivAt (fun r ↦ v * log (r / a) / log (1 + d / a)) _ a :=
    ((((hasDerivAt_id' _).div_const a).log (by positivity)).const_mul v).div_const (log (1 + d / a))
  rw [hder.deriv]
  field_simp

/-- The field at the gate surface of a single cylindrical dielectric, divided by the planar field at equal thickness and voltage, is (d/a)/((1 + d/a)·log(1 + d/a)). -/
theorem gate_field_div_planar_field (a d v : ℝ) (ha : 0 < a) (hd : 0 < d) (hv : 0 < v) (hne : log (1 + d / a) ≠ 0)
    (hne1 : (1 + d / a) * log (1 + d / a) ≠ 0) :
    deriv (fun r ↦ v * log (r / a) / log (1 + d / a)) (a + d) / (v / d) = d / a / ((1 + d / a) * log (1 + d / a)) := by
  have hder : HasDerivAt (fun r ↦ v * log (r / a) / log (1 + d / a)) _ (a + d) :=
    ((((hasDerivAt_id' _).div_const a).log (by positivity)).const_mul v).div_const (log (1 + d / a))
  rw [hder.deriv]
  field_simp

/-- For a two-layer stack, the ratio of the cylindrical to the planar field at the channel surface, at equal layer thicknesses and voltage, has the derivative (q·L1 − p·L2)/(a·(L1 + k·L2)²) with respect to the permittivity ratio k. -/
theorem deriv_stack_enhancement_permittivity_ratio (a k p q L1 L2 : ℝ) (ha : 0 < a) (hk : 0 < k) (hp : 0 < p) (hq : 0 < q)
    (hne : a * (log ((a + p) / a) + k * log ((a + p + q) / (a + p))) ≠ 0)
    (hne1 : a * (L1 + k * L2) ^ 2 ≠ 0) (eL1 : L1 = log ((a + p) / a))
    (eL2 : L2 = log ((a + p + q) / (a + p))) :
    deriv (fun k ↦ (p + k * q) / (a * (log ((a + p) / a) + k * log ((a + p + q) / (a + p))))) k = (q * L1 - p * L2) / (a * (L1 + k * L2) ^ 2) := by
  subst eL2 eL1
  have hder : HasDerivAt (fun k ↦ (p + k * q) / (a * (log ((a + p) / a) + k * log ((a + p + q) / (a + p))))) _ k :=
    (((hasDerivAt_id' _).mul_const q).const_add p).fun_div ((((hasDerivAt_id' _).mul_const (log ((a + p + q) / (a + p)))).const_add (log ((a + p) / a))).const_mul a) hne
  rw [hder.deriv]
  field_simp
  ring

end FieldEnhancementInACylindricalGate
